import Mathlib

/-!
# Work of forming a spherical-cap crystal nucleus and its barrier

A crystal nucleates in an amorphous film as a spherical cap on a flat electrode. Elastic and electrostatic energies are neglected, the interface energy is isotropic and independent of size and driving force, and the contact angle θ, measured through the crystal, obeys Young's equation.

Here rad is the radius of the cap's sphere, gam is the crystal–amorphous interface energy per area, and drv is the driving force, the free energy released per volume crystallized; all three are positive. With u = cos θ, the cap has volume π·rad³(2 + u)(1 − u)²/3, curved area 2π·rad²(1 − u) and base area π·rad²(1 − u²). By Young's equation, covering the electrode with crystal changes the energy by −gam·u per base area. The wetting factor is (2 + u)(1 − u)²/4. The critical radius is 2·gam/drv, and the nucleation barrier is the work of formation at that radius.
-/

open Real

namespace WorkOfFormingASphericalCap

/-- The volume, curved-interface and base contributions to the work of forming a cap add up to the wetting factor (2 + u)(1 − u)²/4 times the work of forming a complete sphere of the same radius, 4π·rad²·gam − (4π/3)·rad³·drv. -/
theorem cap_work_eq_wetting_factor_mul_sphere_work (rad gam drv u : ℝ) (hrad : 0 < rad) (hgam : 0 < gam) (hdrv : 0 < drv) :
    (-drv) * π * rad ^ 3 * (2 + u) * (1 - u) ^ 2 / 3 + gam * 2 * π * rad ^ 2 * (1 - u) - gam * u * π * rad ^ 2 * (1 - u ^ 2) = (2 + u) * (1 - u) ^ 2 / 4 * (4 * π * rad ^ 2 * gam - 4 * π * rad ^ 3 * drv / 3) := by
  ring

/-- At the critical radius 2·gam/drv, the work of forming a complete sphere equals 16π·gam³/(3·drv²). -/
theorem sphere_work_at_critical_radius (gam drv : ℝ) (hgam : 0 < gam) (hdrv : 0 < drv) :
    4 * π * (2 * gam / drv) ^ 2 * gam - 4 * π * (2 * gam / drv) ^ 3 * drv / 3 = 16 * π * gam ^ 3 / (3 * drv ^ 2) := by
  field_simp
  ring

/-- At fixed interface energy, the derivative of the complete-sphere barrier 16π·gam³/(3·drv²) with respect to the driving force is minus the volume of a sphere of the critical radius 2·gam/drv. -/
theorem sphere_barrier_deriv_eq_neg_critical_volume (gam drv : ℝ) (hgam : 0 < gam) (hdrv : 0 < drv) :
    deriv (fun drv ↦ 16 * π * gam ^ 3 / (3 * drv ^ 2)) drv = (-4) * π / 3 * (2 * gam / drv) ^ 3 := by
  have hder : HasDerivAt (fun drv ↦ 16 * π * gam ^ 3 / (3 * drv ^ 2)) _ drv :=
    (hasDerivAt_const _ (16 * π * gam ^ 3)).fun_div (((hasDerivAt_id' _).fun_pow 2).const_mul 3) (by positivity)
  rw [hder.deriv]
  field_simp
  ring

end WorkOfFormingASphericalCap
